import Mathlib

/-!
# Induced dipole, light shift and scattering ratio of a two-level atom

A sodium atom at rest is modelled as two levels with resonance angular frequency wz and real dipole matrix element dd. The field E0·cos(w·t), of angular frequency w and intensity I = ep·cs·E0²/2, drives it weakly and far from resonance. Here hb is ħ, cs the speed of light and ep the vacuum permittivity. The spontaneous decay rate is G = wz³·dd²/(3π·ep·hb·cs³).

The following are taken as given. To first order in Ω = dd·E0/hb, keeping the counter-rotating term, the excited-state amplitude is b = (Ω/2)[exp(−i·w·t)/(wz − w) + exp(i·w·t)/(wz + w)], and the induced dipole is 2·dd·Re b. The ground level shifts by U = −α·E0²/4, where α is the polarizability. With the photon scattering rate Γsc from Larmor's formula, hb·Γsc/U = 2G·w³/(wz²(w² − wz²)). The theorems are algebraic identities for these expressions, for positive parameters and w ≠ wz.
-/

open Real

namespace InducedDipoleLightShiftAndScattering

/-- The induced dipole amplitude 2·dd·(Ω/2)[1/(wz − w) + 1/(wz + w)], with Ω = dd·E0/hb, equals α·E0 with the polarizability α = 2·wz·dd²/(hb(wz² − w²)). -/
theorem induced_dipole_amplitude_eq_polarizability_mul_field (w wz hb E0 dd : ℝ) (hw : 0 < w) (hwz : 0 < wz) (hhb : 0 < hb) (hE0 : 0 < E0)
    (hdd : 0 < dd) (hne : wz - w ≠ 0) (hne1 : hb * (wz ^ 2 - w ^ 2) ≠ 0) :
    2 * dd * (dd * E0 / hb) / 2 * (1 / (wz - w) + 1 / (wz + w)) = 2 * wz * dd ^ 2 / (hb * (wz ^ 2 - w ^ 2)) * E0 := by
  grind

/-- With dd² = 3π·ep·hb·cs³·G/wz³ inserted in the polarizability α, the light shift −α·E0²/4 equals −(3π·cs²·G/(2wz³))[1/(wz − w) + 1/(wz + w)] times the intensity ep·cs·E0²/2. -/
theorem light_shift_in_terms_of_decay_rate_and_intensity (w wz G cs hb ep E0 : ℝ) (hw : 0 < w) (hwz : 0 < wz) (hG : 0 < G) (hcs : 0 < cs)
    (hhb : 0 < hb) (hep : 0 < ep) (hE0 : 0 < E0) (hne : hb * (wz ^ 2 - w ^ 2) ≠ 0)
    (hne1 : wz - w ≠ 0) :
    (-(2 * wz * (3 * π * ep * hb * cs ^ 3 * G / wz ^ 3) / (hb * (wz ^ 2 - w ^ 2)))) * E0 ^ 2 / 4 = (-3) * π * cs ^ 2 * G / (2 * wz ^ 3) * (1 / (wz - w) + 1 / (wz + w)) * ep * cs * E0 ^ 2 / 2 := by
  grind

/-- The expression 2G·w³/(wz²(w² − wz²)) for the ratio hb·Γsc/U equals the near-resonance ratio G/(w − wz), decay rate over detuning, times the factor 2w³/(wz²(w + wz)). -/
theorem scattering_to_shift_ratio_eq_near_resonance_ratio_mul_factor (w wz G : ℝ) (hw : 0 < w) (hwz : 0 < wz) (hG : 0 < G)
    (hne : wz ^ 2 * (w ^ 2 - wz ^ 2) ≠ 0) (hne1 : w - wz ≠ 0) :
    2 * G * w ^ 3 / (wz ^ 2 * (w ^ 2 - wz ^ 2)) = G / (w - wz) * 2 * w ^ 3 / (wz ^ 2 * (w + wz)) := by
  grind

end InducedDipoleLightShiftAndScattering
